import Mathlib

/-!
# Density at the nucleus in s states: the Coulomb potential and an added core

For a bound, nonrelativistic s state of reduced mass μ in a central potential V, the density at the origin is |ψ(0)|² = μ⟨dV/dr⟩/(2πħ²). For a Coulomb potential in atomic units (μ = 1) this becomes (k/π)·dE/dn, where k is the nuclear charge number, n the principal quantum number treated as real, and E = −k²/(2n²). These relations are taken as given.

Next, a core is added to the Coulomb potential −κ/r. Lengths are in units of a = ħ²/(μκ), energies in units of κ/a. Here x = r/a, bs is the core radius divided by a, ns fixes the energy −1/(2·ns²), and gs = 1−ns. The chosen s state is proportional to f = exp(−x/ns)·(x+bs)^(−gs), with logarithmic derivative gg = f′/f = −1/ns − gs/(x+bs). The potential is −1/x + dvs, with core term dvs = −gs(1+bs/ns)/(x(x+bs)) + gs(1+gs)/(2(x+bs)²), attractive for 0<ns<1.
-/

open Real

namespace DensityAtTheNucleusInS

/-- For positive k and n and the Coulomb energy E = −k²/(2n²), the expression (k/π)·dE/dn for the density at the nucleus equals k³/(πn³). -/
theorem coulomb_density_from_energy_derivative (n k : ℝ) (hn : 0 < n) (hk : 0 < k) :
    k / π * deriv (fun n ↦ (-k ^ 2) / (2 * n ^ 2)) n = k ^ 3 / (π * n ^ 3) := by
  have hder : HasDerivAt (fun n ↦ (-k ^ 2) / (2 * n ^ 2)) _ n :=
    (hasDerivAt_const _ (-k ^ 2)).fun_div (((hasDerivAt_id' _).fun_pow 2).const_mul 2) (by positivity)
  rw [hder.deriv]
  field_simp
  ring

/-- For positive x, bs and ns, the logarithmic derivative gg satisfies (d(gg)/dx + gg²)/2 + gg/x = −1/x + dvs + 1/(2·ns²). This is the s-state Schrödinger equation, written for the logarithmic derivative, with potential −1/x + dvs and energy −1/(2·ns²). -/
theorem core_state_log_derivative_satisfies_radial_equation (x bs ns gs dvs gg : ℝ) (hx : 0 < x) (hbs : 0 < bs) (hns : 0 < ns) (egs : gs = 1 - ns)
    (edvs : dvs = (-gs) * (1 + bs / ns) / (x * (x + bs)) + gs * (1 + gs) / (2 * (x + bs) ^ 2))
    (egg : gg = (-1) / ns - gs / (x + bs)) :
    (deriv (fun x ↦ (-1) / ns - (1 - ns) / (x + bs)) x + gg ^ 2) / 2 + gg / x = (-1) / x + dvs + 1 / (2 * ns ^ 2) := by
  subst egg edvs egs
  have hder : HasDerivAt (fun x ↦ (-1) / ns - (1 - ns) / (x + bs)) _ x :=
    ((hasDerivAt_const _ (1 - ns)).fun_div ((hasDerivAt_id' _).add_const bs) (by positivity)).const_sub ((-1) / ns)
  rw [hder.deriv]
  field_simp
  ring

/-- For positive x, bs and ns, x² times the inward core force d(dvs)/dx equals gs(1+bs/ns)(2x+bs)/(x+bs)² − gs(1+gs)x²/(x+bs)³. -/
theorem x_sq_mul_core_potential_derivative (x bs ns gs : ℝ) (hx : 0 < x) (hbs : 0 < bs) (hns : 0 < ns) (egs : gs = 1 - ns) :
    x ^ 2 * deriv (fun x ↦ (-(1 - ns)) * (1 + bs / ns) / (x * (x + bs)) + (1 - ns) * (1 + (1 - ns)) / (2 * (x + bs) ^ 2)) x = gs * (1 + bs / ns) * (2 * x + bs) / (x + bs) ^ 2 - gs * (1 + gs) * x ^ 2 / (x + bs) ^ 3 := by
  subst egs
  have hder : HasDerivAt (fun x ↦ (-(1 - ns)) * (1 + bs / ns) / (x * (x + bs)) + (1 - ns) * (1 + (1 - ns)) / (2 * (x + bs) ^ 2)) _ x :=
    ((hasDerivAt_const _ ((-(1 - ns)) * (1 + bs / ns))).fun_div ((hasDerivAt_id' _).fun_mul ((hasDerivAt_id' _).add_const bs)) (by positivity)).fun_add ((hasDerivAt_const _ ((1 - ns) * (1 + (1 - ns)))).fun_div ((((hasDerivAt_id' _).add_const bs).fun_pow 2).const_mul 2) (by positivity))
  rw [hder.deriv]
  field_simp
  ring

end DensityAtTheNucleusInS
